import Mathlib

/-!
# Codeposition of nickel and cobalt by competition for adsorption sites

Ni and Co deposit at steady state in two irreversible one-electron steps, through intermediates sharing the same sites. Rates are k₁cθ* (adsorption) and k₂θ (reduction), with surface concentration c, coverage θ and free-site fraction θ*. Ss = k₁(Co)/k₁(Ni) is the selectivity. yy is Co's mole fraction among metal ions at the surface in the first theorem, θ* in the last two.

Under Tafel laws at fixed c, zs = F(E−Eᵣ)/(RT) is the scaled potential. Suffixes N, C mean Ni, Co: aN, aC are k₁c and bN, bC are k₂ at the reference potential Eᵣ; rN, rC are k₁c/k₂ at Eᵣ, and rNz, rCz at potential E; eN, eC are first-step minus second-step transfer coefficients.

With diffusion (coefficient D) across a stagnant layer of thickness L, ps = k₁L/D (for Ni in the last theorem), and rs is k₁/k₂ times the bulk concentration.
-/

open Real

namespace CodepositionOfNickelAndCobaltBy

/-- The Co fraction in the film, Ss·yy/(Ss·yy + 1 − yy), minus the Co fraction yy among the metal ions at the surface equals (Ss − 1)·yy·(1 − yy)/(1 + (Ss − 1)·yy). -/
theorem cobalt_fraction_film_minus_solution (Ss yy : ℝ) (hSs : 0 < Ss) (hyy : 0 < yy) (hne : Ss * yy + 1 - yy ≠ 0)
    (hne1 : 1 + (Ss - 1) * yy ≠ 0) :
    Ss * yy / (Ss * yy + 1 - yy) - yy = (Ss - 1) * yy * (1 - yy) / (1 + (Ss - 1) * yy) := by
  grind

/-- For positive zs, eN and eC, the logarithm of the inhibition factor (1 + rNz)/(1 + rNz + rCz), the Ni rate with Co over the Ni rate alone, has the derivative θ_Co·(eC − eN·θ⁰_Ni) with respect to zs. Here θ_Co = rCz/(1 + rNz + rCz) is the Co coverage in the mixed bath and θ⁰_Ni = rNz/(1 + rNz) is the Ni coverage in the pure Ni bath. -/
theorem deriv_log_nickel_inhibition_wrt_scaled_potential (aN aC bN bC zs eN eC rC rCz rN rNz : ℝ) (haN : 0 < aN) (haC : 0 < aC) (hbN : 0 < bN)
    (hbC : 0 < bC) (hzs : 0 < zs) (heN : 0 < eN) (heC : 0 < eC) (erC : rC = aC / bC)
    (erCz : rCz = rC * exp ((-eC) * zs)) (erN : rN = aN / bN)
    (erNz : rNz = rN * exp ((-eN) * zs)) :
    deriv (fun zs ↦ log ((1 + aN / bN * exp ((-eN) * zs)) / (1 + aN / bN * exp ((-eN) * zs) + aC / bC * exp ((-eC) * zs)))) zs = rCz / (1 + rNz + rCz) * (eC - eN * rNz / (1 + rNz)) := by
  subst erNz erN erCz erC
  have hder : HasDerivAt (fun zs ↦ log ((1 + aN / bN * exp ((-eN) * zs)) / (1 + aN / bN * exp ((-eN) * zs) + aC / bC * exp ((-eC) * zs)))) _ zs :=
    (((((hasDerivAt_id' _).const_mul (-eN)).exp.const_mul (aN / bN)).const_add 1).fun_div (((((hasDerivAt_id' _).const_mul (-eN)).exp.const_mul (aN / bN)).const_add 1).fun_add (((hasDerivAt_id' _).const_mul (-eC)).exp.const_mul (aC / bC))) (by positivity)).log (by positivity)
  rw [hder.deriv]
  field_simp
  ring

/-- For one metal supplied by diffusion, the sum of the free-site fraction yy and the coverage rs·yy/(1 + ps·yy) has the derivative 1 + rs/(1 + ps·yy)² with respect to yy. -/
theorem deriv_single_metal_site_balance_with_diffusion (ps rs yy : ℝ) (hps : 0 < ps) (hrs : 0 < rs) (hyy : 0 < yy) :
    deriv (fun yy ↦ yy + rs * yy / (1 + ps * yy)) yy = 1 + rs / (1 + ps * yy) ^ 2 := by
  have hder : HasDerivAt (fun yy ↦ yy + rs * yy / (1 + ps * yy)) _ yy :=
    (hasDerivAt_id' _).fun_add (((hasDerivAt_id' _).const_mul rs).fun_div (((hasDerivAt_id' _).const_mul ps).const_add 1) (by positivity))
  rw [hder.deriv]
  ring

/-- For equal diffusion coefficients and free-site fraction yy, the selectivity referred to bulk concentrations, Ss·(1 + ps·yy)/(1 + Ss·ps·yy), minus one equals (Ss − 1)/(1 + Ss·ps·yy). -/
theorem bulk_selectivity_minus_one_for_equal_diffusion_coefficients (Ss ps yy : ℝ) (hSs : 0 < Ss) (hps : 0 < ps) (hyy : 0 < yy) :
    Ss * (1 + ps * yy) / (1 + Ss * ps * yy) - 1 = (Ss - 1) / (1 + Ss * ps * yy) := by
  field_simp
  ring

end CodepositionOfNickelAndCobaltBy
